import Mathlib

/-!
# Random telegraph amplitude of a filament with one trap

A straight ohmic filament of length L, cross-sectional area A and uniform resistivity p has an insulating side wall and contains one trap. When the trap is neutral, the whole filament conducts. When it is charged, a region of cross-sectional area a and length w, parallel to the axis, is perfectly insulating. Every cross-section is taken as an equipotential within the conducting material, so the resistances of the slices add in series. The telegraph amplitude is the increase in resistance on charging divided by the neutral-state resistance. X is the neutral-state resistance p·L/A, varied through A at fixed p, L, a and w, and f is the telegraph amplitude at X. The quantity p·L/a is the resistance of an undisturbed filament of area a.
-/

open Real

namespace RandomTelegraphAmplitudeOfAFilament

/-- The telegraph amplitude w·a/(L·(A − a)), with the filament area A written as p·L/X, equals (w/L)·X/(p·L/a − X). -/
theorem amplitude_in_terms_of_neutral_resistance (a L w p X : ℝ) (ha : 0 < a) (hL : 0 < L) (hw : 0 < w) (hp : 0 < p) (hX : 0 < X)
    (hne : L * (p * L / X - a) ≠ 0) (hne1 : p * L / a - X ≠ 0) :
    w * a / (L * (p * L / X - a)) = w / L * X / (p * L / a - X) := by
  field_simp

/-- The derivative of the telegraph amplitude with respect to the neutral-state resistance, taken at zero resistance, is a·w/(p·L²). -/
theorem amplitude_slope_at_zero_resistance (a L w p : ℝ) (ha : 0 < a) (hL : 0 < L) (hw : 0 < w) (hp : 0 < p)
    (hne : p * L / a - 0 ≠ 0) :
    deriv (fun X ↦ w / L * X / (p * L / a - X)) 0 = a * w / (p * L ^ 2) := by
  have hder : HasDerivAt (fun X ↦ w / L * X / (p * L / a - X)) _ 0 :=
    ((hasDerivAt_id' _).const_mul (w / L)).fun_div ((hasDerivAt_id' _).const_sub (p * L / a)) (by positivity)
  rw [hder.deriv]
  field_simp
  ring

/-- The local exponent of the telegraph amplitude as a function of the neutral-state resistance, (X/f)·df/dX, equals (p·L/a)/(p·L/a − X). -/
theorem local_exponent_of_amplitude (a L w p X f : ℝ) (ha : 0 < a) (hL : 0 < L) (hw : 0 < w) (hp : 0 < p) (hX : 0 < X)
    (hne : p * L / a - X ≠ 0) (hne1 : f ≠ 0) (ef : f = w / L * X / (p * L / a - X)) :
    X * deriv (fun X ↦ w / L * X / (p * L / a - X)) X / f = p * L / a / (p * L / a - X) := by
  subst ef
  have hder : HasDerivAt (fun X ↦ w / L * X / (p * L / a - X)) _ X :=
    ((hasDerivAt_id' _).const_mul (w / L)).fun_div ((hasDerivAt_id' _).const_sub (p * L / a)) hne
  rw [hder.deriv]
  field_simp
  ring

/-- The fractional drop in current at fixed voltage when the trap charges, written as one minus the ratio of the neutral-state to the charged-state resistance, equals w·a/(L·A − (L − w)·a). -/
theorem fractional_current_drop_at_fixed_voltage (a A L w p : ℝ) (ha : 0 < a) (hA : 0 < A) (hL : 0 < L) (hw : 0 < w) (hp : 0 < p)
    (hne : p * (L - w) / A + p * w / (A - a) ≠ 0) (hne1 : A - a ≠ 0)
    (hne2 : L * A - (L - w) * a ≠ 0) :
    1 - p * L / A / (p * (L - w) / A + p * w / (A - a)) = w * a / (L * A - (L - w) * a) := by
  grind

end RandomTelegraphAmplitudeOfAFilament
